import Mathlib

/-!
# Photon recycling in a GaAs film on a gold mirror

A flat p-type GaAs film lies on a gold mirror, with air in front. Excess electrons are uniform through the film and few compared with the doping. They recombine radiatively at rate krs and nonradiatively, in the bulk and at both faces, at total rate kns, each per excess electron. An internally emitted photon escapes through the front with probability ps and is reabsorbed in the film with probability qs, which creates a new electron-hole pair.

For rays at a fixed internal angle and photon energy, xs is the transmission of one full crossing of the film, and fs is the depth-averaged probability that a photon reaches the first face it heads for. The mirror reflects the fraction Rs and absorbs the rest. The front transmits fully inside the escape cone and reflects totally outside it.
-/

open Real

namespace PhotonRecyclingInAGaasFilm

/-- The closed form of the external luminescence efficiency summed over cycles of emission and reabsorption equals the expression from the steady-state rate equation. -/
theorem cycle_sum_efficiency_eq_rate_equation_efficiency (krs kns ps qs : ℝ) (hkrs : 0 < krs) (hkns : 0 < kns) (hps : 0 < ps) (hqs : 0 < qs)
    (hne : 1 - qs * krs / (krs + kns) ≠ 0) (hne1 : (1 - qs) * krs + kns ≠ 0) :
    ps * (krs / (krs + kns)) / (1 - qs * krs / (krs + kns)) = ps * krs / ((1 - qs) * krs + kns) := by
  field_simp
  ring

/-- Inside the escape cone, the terms for reabsorption, escape and mirror absorption, each summed over one upward and one downward photon, add up to 2. -/
theorem photon_fates_inside_escape_cone_sum_to_two (fs xs Rs : ℝ) (hfs : 0 < fs) (hxs : 0 < xs) (hRs : 0 < Rs) :
    2 * (1 - fs) + Rs * fs * (1 - xs) + fs * (1 + Rs * xs) + (1 - Rs) * fs = 2 := by
  ring

/-- Outside the escape cone, the terms for reabsorption and mirror absorption, each summed over one upward and one downward photon, add up to 2. -/
theorem photon_fates_outside_escape_cone_sum_to_two (fs xs Rs : ℝ) (hfs : 0 < fs) (hxs : 0 < xs) (hRs : 0 < Rs) (hne : 1 - Rs * xs ^ 2 ≠ 0) :
    2 * (1 - fs) + fs * (1 - xs) + Rs * fs * (1 + xs) * (1 - xs ^ 2) / (1 - Rs * xs ^ 2) + (1 - Rs) * fs * (1 + xs) / (1 - Rs * xs ^ 2) = 2 := by
  grind

end PhotonRecyclingInAGaasFilm
